import Mathlib

/-!
# Euler relations for ring networks in a carbon monolayer

A carbon monolayer is a network of atoms, links and rings. On a closed surface of Euler characteristic chi > 0 it has nV atoms, nE links and nF rings, with nV − nE + nF = chi as a premise; zb is the mean number of links per atom and nb the mean ring size.

In a second closed network, F5 to F8 count the rings with five to eight sides, Ftot all rings, V2 and V3 the atoms with two and three links, and Ctot the ring corners. With regular polygons as rings, angsum is the sum of all interior angles, and chiang is the total angular deficit 2π(V2 + V3) − angsum, divided by 2π.

A honeycomb flake of a central hexagon and k − 1 complete layers around it has Vk atoms, Ek links, Fk rings and Bk rim links.
-/

open Real

namespace EulerRelationsForRingNetworksIn

/-- The reciprocals of the mean number of links per atom and of the mean ring size add up to 1/2 plus the Euler characteristic divided by twice the number of links. -/
theorem inv_mean_links_add_inv_mean_ring_size (nV nE chi nF nb zb : ℝ) (hnV : 0 < nV) (hnE : 0 < nE) (hchi : 0 < chi) (hne : nF ≠ 0)
    (hne1 : nb ≠ 0) (enF : nF = chi - nV + nE) (enb : nb = 2 * nE / nF)
    (ezb : zb = 2 * nE / nV) :
    1 / zb + 1 / nb = 1 / 2 + chi / (2 * nE) := by
  subst ezb enb enF
  field_simp
  ring

/-- The number of atoms per corner plus the number of rings per corner equals 1/2 plus the total angular deficit, in units of 2π, per corner. -/
theorem atoms_and_rings_per_corner_from_angular_deficit (F5 F6 F7 F8 V2 Ctot Ftot V3 angsum chiang : ℝ) (hF5 : 0 < F5) (hF6 : 0 < F6)
    (hF7 : 0 < F7) (hF8 : 0 < F8) (hV2 : 0 < V2)
    (eCtot : Ctot = 5 * F5 + 6 * F6 + 7 * F7 + 8 * F8) (eFtot : Ftot = F5 + F6 + F7 + F8)
    (eV3 : V3 = (Ctot - 2 * V2) / 3)
    (eangsum : angsum = π * (3 * F5 + 4 * F6 + 5 * F7 + 6 * F8))
    (echiang : chiang = (2 * π * (V2 + V3) - angsum) / (2 * π)) :
    (V2 + V3) / Ctot + Ftot / Ctot = 1 / 2 + chiang / Ctot := by
  subst echiang eangsum eV3 eFtot eCtot
  field_simp
  ring

/-- The number of pentagons, minus the number of heptagons and twice the number of octagons, equals six times the total angular deficit in units of 2π, minus twice the number of atoms with two links. -/
theorem ring_sum_from_angular_deficit_and_two_link_atoms (F5 F6 F7 F8 V2 Ctot V3 angsum chiang : ℝ) (hF5 : 0 < F5) (hF6 : 0 < F6) (hF7 : 0 < F7)
    (hF8 : 0 < F8) (hV2 : 0 < V2) (eCtot : Ctot = 5 * F5 + 6 * F6 + 7 * F7 + 8 * F8)
    (eV3 : V3 = (Ctot - 2 * V2) / 3)
    (eangsum : angsum = π * (3 * F5 + 4 * F6 + 5 * F7 + 6 * F8))
    (echiang : chiang = (2 * π * (V2 + V3) - angsum) / (2 * π)) :
    F5 - F7 - 2 * F8 = 6 * chiang - 2 * V2 := by
  subst echiang eangsum eV3 eCtot
  field_simp
  ring

/-- The counts of the honeycomb flake satisfy the planar patch relation 1/⟨z⟩ + (1/⟨n⟩)(1 − B/(2E)) = 1/2 + 1/(2E), with 1/⟨z⟩ = V/(2E) and mean ring size ⟨n⟩ = 6. -/
theorem honeycomb_flake_satisfies_patch_relation (k Bk Ek Vk : ℝ) (hk : 0 < k) (hne : 2 * Ek ≠ 0) (eBk : Bk = 12 * k - 6)
    (eEk : Ek = 9 * k ^ 2 - 3 * k) (eVk : Vk = 6 * k ^ 2) :
    Vk / (2 * Ek) + (1 - Bk / (2 * Ek)) / 6 = 1 / 2 + 1 / (2 * Ek) := by
  subst eVk eEk eBk
  grind

/-- For the honeycomb flake, the reciprocal of the mean number of links per atom plus the reciprocal of the ring size six exceeds 1/2 by 1/(9k − 3). -/
theorem honeycomb_flake_excess_over_one_half (k Ek Vk : ℝ) (hk : 0 < k) (hne : 2 * Ek ≠ 0) (hne1 : 9 * k - 3 ≠ 0)
    (eEk : Ek = 9 * k ^ 2 - 3 * k) (eVk : Vk = 6 * k ^ 2) :
    Vk / (2 * Ek) + 1 / 6 = 1 / 2 + 1 / (9 * k - 3) := by
  subst eVk eEk
  grind

/-- In units of π, the angle sum of all hexagons in the flake equals 2 for each interior atom plus the angle sum of the rim polygon. -/
theorem honeycomb_flake_angle_balance (k Bk Fk Vk : ℝ) (hk : 0 < k) (eBk : Bk = 12 * k - 6) (eFk : Fk = 3 * k ^ 2 - 3 * k + 1)
    (eVk : Vk = 6 * k ^ 2) :
    4 * Fk = 2 * (Vk - Bk) + Bk - 2 := by
  subst eVk eFk eBk
  ring

end EulerRelationsForRingNetworksIn
